import Mathlib

/-!
# Steam blister under a die pad: delamination versus cracking

Steam at uniform excess pressure p bulges a layer of moulding compound, detached from a die pad over a circle of radius a. The layer is a thin, linearly elastic plate with small deflection, clamped at the rim; the pad is rigid unless stated otherwise. The layer has thickness t, Young's modulus Em, Poisson ratio nu, strength s, plate modulus Eb = Em/(1−nu²) and bending stiffness Dd = Eb·t³/12 (also Dl); Dp is a flexible pad's bending stiffness. Taken as given are the deflection at radius r, w = p(a²−r²)²/(64·Dd), rim moment per unit length Mrim = pa²/8, rim stress 3pa²/(4t²), and energy release rate p²a⁴/(128·Dd). The rim stress reaches s at the cracking pressure pcs. Gth = (1−nu²)s²t/(6·Em) is the threshold interface toughness. The J-integral path cuts across the layer a distance ell behind the delamination front.
-/

open Real

namespace SteamBlisterUnderADiePad

/-- The deflection p(a²−r²)²/(64·Dd) expands to pr⁴/(64·Dd) − pa²r²/(32·Dd) + pa⁴/(64·Dd). -/
theorem deflection_expanded_in_powers_of_radius (r a t p Em nu Eb Dd w : ℝ) (hr : 0 < r) (ha : 0 < a) (ht : 0 < t) (hp : 0 < p)
    (hEm : 0 < Em) (hnu : 0 < nu) (hne : 1 - nu ^ 2 ≠ 0) (hne1 : 64 * Dd ≠ 0)
    (hne2 : 32 * Dd ≠ 0) (eEb : Eb = Em / (1 - nu ^ 2)) (eDd : Dd = Eb * t ^ 3 / 12)
    (ew : w = p * (a ^ 2 - r ^ 2) ^ 2 / (64 * Dd)) :
    w = p * r ^ 4 / (64 * Dd) - p * a ^ 2 * r ^ 2 / (32 * Dd) + p * a ^ 4 / (64 * Dd) := by
  subst ew eDd eEb
  ring

/-- The deflection profile is zero at the rim r = a. -/
theorem deflection_vanishes_at_rim (a t p Em nu : ℝ) (ha : 0 < a) (ht : 0 < t) (hp : 0 < p) (hEm : 0 < Em) (hnu : 0 < nu)
    (hne : 64 * (Em / (1 - nu ^ 2) * t ^ 3 / 12) ≠ 0) (hne1 : 1 - nu ^ 2 ≠ 0) :
    p * (a ^ 2 - a ^ 2) ^ 2 / (64 * (Em / (1 - nu ^ 2) * t ^ 3 / 12)) = 0 := by
  ring

/-- The derivative of the deflection profile with respect to r is zero at the rim r = a. -/
theorem slope_vanishes_at_rim (a t p Em nu : ℝ) (ha : 0 < a) (ht : 0 < t) (hp : 0 < p) (hEm : 0 < Em) (hnu : 0 < nu)
    (hne : 64 * (Em / (1 - nu ^ 2) * t ^ 3 / 12) ≠ 0) (hne1 : 1 - nu ^ 2 ≠ 0) :
    deriv (fun r ↦ p * (a ^ 2 - r ^ 2) ^ 2 / (64 * (Em / (1 - nu ^ 2) * t ^ 3 / 12))) a = 0 := by
  have hder : HasDerivAt (fun r ↦ p * (a ^ 2 - r ^ 2) ^ 2 / (64 * (Em / (1 - nu ^ 2) * t ^ 3 / 12))) _ a :=
    (((((hasDerivAt_id' _).fun_pow 2).const_sub (a ^ 2)).fun_pow 2).const_mul p).div_const (64 * (Em / (1 - nu ^ 2) * t ^ 3 / 12))
  rw [hder.deriv]
  ring

/-- At the cracking pressure pcs = 4st²/(3a²), the energy release rate equals the threshold toughness Gth, whatever the blister radius. -/
theorem release_rate_at_cracking_pressure_eq_threshold_toughness (a t Em s nu Eb Dd Gth pcs : ℝ) (ha : 0 < a) (ht : 0 < t) (hEm : 0 < Em) (hs : 0 < s)
    (hnu : 0 < nu) (hne : 1 - nu ^ 2 ≠ 0) (hne1 : 128 * Dd ≠ 0)
    (eEb : Eb = Em / (1 - nu ^ 2)) (eDd : Dd = Eb * t ^ 3 / 12)
    (eGth : Gth = (1 - nu ^ 2) * s ^ 2 * t / (6 * Em))
    (epcs : pcs = 4 * s * t ^ 2 / (3 * a ^ 2)) :
    pcs ^ 2 * a ^ 4 / (128 * Dd) = Gth := by
  subst epcs eGth eDd eEb
  field_simp
  ring

/-- In the J-integral, the shear force pa/2 times the leading-order slope Mrim·ell/Dd at the cut is a fraction 8·ell/a of the bending term Mrim²/(2·Dd). -/
theorem ratio_of_shear_term_to_bending_term (a t p Em ell nu Eb Dd Mrim : ℝ) (ha : 0 < a) (ht : 0 < t) (hp : 0 < p) (hEm : 0 < Em)
    (hell : 0 < ell) (hnu : 0 < nu) (hne : 1 - nu ^ 2 ≠ 0) (hne1 : Mrim ^ 2 / (2 * Dd) ≠ 0)
    (hne2 : Dd ≠ 0) (hne3 : 2 * Dd ≠ 0) (eEb : Eb = Em / (1 - nu ^ 2))
    (eDd : Dd = Eb * t ^ 3 / 12) (eMrim : Mrim = p * a ^ 2 / 8) :
    p * a / 2 * (Mrim * ell / Dd) / (Mrim ^ 2 / (2 * Dd)) = 8 * ell / a := by
  subst eMrim eDd eEb
  field_simp

/-- In the J-integral, the pressure times the leading-order deflection Mrim·ell²/(2·Dd) at the cut is a fraction 8·ell²/a² of the bending term Mrim²/(2·Dd). -/
theorem ratio_of_pressure_term_to_bending_term (a t p Em ell nu Eb Dd Mrim : ℝ) (ha : 0 < a) (ht : 0 < t) (hp : 0 < p) (hEm : 0 < Em)
    (hell : 0 < ell) (hnu : 0 < nu) (hne : 1 - nu ^ 2 ≠ 0) (hne1 : Mrim ^ 2 / (2 * Dd) ≠ 0)
    (hne2 : 2 * Dd ≠ 0) (eEb : Eb = Em / (1 - nu ^ 2)) (eDd : Dd = Eb * t ^ 3 / 12)
    (eMrim : Mrim = p * a ^ 2 / 8) :
    p * (Mrim * ell ^ 2 / (2 * Dd)) / (Mrim ^ 2 / (2 * Dd)) = 8 * ell ^ 2 / a ^ 2 := by
  subst eMrim eDd eEb
  field_simp

/-- With the rim stress σ = 3pa²/(4t²), the J-integral expression (1−nu²)σ²t/(6·Em) equals the energy release rate p²a⁴/(128·Dd) from the energy balance of the whole blister. -/
theorem j_integral_and_energy_balance_release_rates_agree (a t p Em nu Eb Dd : ℝ) (ha : 0 < a) (ht : 0 < t) (hp : 0 < p) (hEm : 0 < Em)
    (hnu : 0 < nu) (hne : 1 - nu ^ 2 ≠ 0) (hne1 : 128 * Dd ≠ 0)
    (eEb : Eb = Em / (1 - nu ^ 2)) (eDd : Dd = Eb * t ^ 3 / 12) :
    (1 - nu ^ 2) * (3 * p * a ^ 2 / (4 * t ^ 2)) ^ 2 * t / (6 * Em) = p ^ 2 * a ^ 4 / (128 * Dd) := by
  subst eDd eEb
  field_simp
  ring

/-- At the cracking pressure, the central deflection divided by the layer thickness is sa²/(4·Eb·t²). -/
theorem relative_central_deflection_at_cracking_pressure (a t Em s nu Eb pcs : ℝ) (ha : 0 < a) (ht : 0 < t) (hEm : 0 < Em) (hs : 0 < s)
    (hnu : 0 < nu) (hne : 1 - nu ^ 2 ≠ 0) (hne1 : 64 * (Em / (1 - nu ^ 2) * t ^ 3 / 12) ≠ 0)
    (hne2 : 4 * Eb * t ^ 2 ≠ 0) (eEb : Eb = Em / (1 - nu ^ 2))
    (epcs : pcs = 4 * s * t ^ 2 / (3 * a ^ 2)) :
    pcs * (a ^ 2 - 0 ^ 2) ^ 2 / (64 * (Em / (1 - nu ^ 2) * t ^ 3 / 12)) / t = s * a ^ 2 / (4 * Eb * t ^ 2) := by
  subst epcs eEb
  field_simp
  ring

/-- With the summed compliance (cavity volume per unit pressure) C = πa⁶(1/Dl + 1/Dp)/192 of layer and flexible pad, the energy release rate p²(dC/da)/(4πa) equals the rigid-pad value p²a⁴/(128·Dl) times 1 + Dl/Dp. -/
theorem flexible_pad_scales_release_rate (a p Dp Dl : ℝ) (ha : 0 < a) (hp : 0 < p) (hDp : 0 < Dp) (hDl : 0 < Dl) :
    p ^ 2 * deriv (fun a ↦ π * a ^ 6 * (1 / Dl + 1 / Dp) / 192) a / (4 * π * a) = p ^ 2 * a ^ 4 / (128 * Dl) * (1 + Dl / Dp) := by
  have hder : HasDerivAt (fun a ↦ π * a ^ 6 * (1 / Dl + 1 / Dp) / 192) _ a :=
    ((((hasDerivAt_id' _).fun_pow 6).const_mul π).mul_const (1 / Dl + 1 / Dp)).div_const 192
  rw [hder.deriv]
  field_simp
  ring

end SteamBlisterUnderADiePad
